import Mathlib

/-!
# Interface slope of a laterally modulated potential in a gate insulator

A charge-free insulator of uniform permittivity and thickness d > 0 lies between silicon and a gate. The coordinate z is the distance from the silicon interface, so the gate is at z = d. The potential varies along the interface as u(z)·cos(kx), with lateral coordinate x and wavenumber k > 0. Laplace's equation gives u″ = k²u. With amplitude ψₖ at the interface and Vₖ at the gate, its solution, taken as given here, is

u(z) = ψₖ·sinh(k(d − z))/sinh(kd) + Vₖ·sinh(kz)/sinh(kd).

The theorems give the derivative with respect to z, at z = 0, of the two profiles that multiply ψₖ and Vₖ. These make up the slope u′(0), which determines the normal displacement at the interface.
-/

open Real

namespace InterfaceSlopeOfALaterallyModulated

/-- The profile sinh(k(d − z))/sinh(kd), which has unit amplitude at the silicon interface and zero amplitude at the gate, has slope −k/tanh(kd) at the interface z = 0. -/
theorem interface_slope_of_surface_potential_profile (k d : ℝ) (hk : 0 < k) (hd : 0 < d) :
    deriv (fun z ↦ sinh (k * (d - z)) / sinh (k * d)) 0 = (-k) / tanh (k * d) := by
  have hder : HasDerivAt (fun z ↦ sinh (k * (d - z)) / sinh (k * d)) _ 0 :=
    (((hasDerivAt_id' _).const_sub d).const_mul k).sinh.div_const (sinh (k * d))
  rw [hder.deriv]
  simp only [Real.sinh_eq, Real.cosh_eq, Real.tanh_eq_sinh_div_cosh]
  field_simp
  ring

/-- The profile sinh(kz)/sinh(kd), which has zero amplitude at the silicon interface and unit amplitude at the gate, has slope k/sinh(kd) at the interface z = 0. -/
theorem interface_slope_of_gate_potential_profile (k d : ℝ) (hk : 0 < k) (hd : 0 < d) :
    deriv (fun z ↦ sinh (k * z) / sinh (k * d)) 0 = k / sinh (k * d) := by
  have hder : HasDerivAt (fun z ↦ sinh (k * z) / sinh (k * d)) _ 0 :=
    ((hasDerivAt_id' _).const_mul k).sinh.div_const (sinh (k * d))
  rw [hder.deriv]
  norm_num

end InterfaceSlopeOfALaterallyModulated
